import Mathlib

/-!
# Desorption of an adlayer with mean-field repulsion under a linear temperature ramp

An adlayer is heated at a constant rate β and desorbs by first-order kinetics with a constant prefactor ν and no readsorption. Mean-field repulsion lowers the barrier to E = E₀ − wθ at coverage θ. Units are chosen so that Boltzmann's constant is 1. The desorption signal is s = −dθ/dT = (ν/β) θ exp(−E/T). Since dθ/dT = −s, the derivative of a function of T and θ along the ramp is ∂/∂T − s ∂/∂θ.

In the theorems, th is the coverage θ, Tt the temperature T, e0 the barrier E₀ at zero coverage, ww the lowering w of the barrier per unit coverage, and nb the ratio ν/β; all are positive. The comments use x = E/T for the reduced barrier and z = wθ/T for the reduced repulsion that remains.
-/

open Real

namespace DesorptionOfAnAdlayerWithMean

/-- The derivative of the desorption signal along the ramp, ∂s/∂T − s ∂s/∂θ, equals s [E/T² − (ν/β) exp(−E/T) (1 + z)]. -/
theorem signal_derivative_along_ramp (th Tt e0 ww nb : ℝ) (hth : 0 < th) (hTt : 0 < Tt) (he0 : 0 < e0) (hww : 0 < ww)
    (hnb : 0 < nb) :
    deriv (fun Tt ↦ nb * th * exp ((-(e0 - ww * th)) / Tt)) Tt - nb * th * exp ((-(e0 - ww * th)) / Tt) * deriv (fun th ↦ nb * th * exp ((-(e0 - ww * th)) / Tt)) th = nb * th * exp ((-(e0 - ww * th)) / Tt) * ((e0 - ww * th) / Tt ^ 2 - nb * exp ((-(e0 - ww * th)) / Tt) * (1 + ww * th / Tt)) := by
  have hder1 : HasDerivAt (fun Tt ↦ nb * th * exp ((-(e0 - ww * th)) / Tt)) _ Tt :=
    ((hasDerivAt_const _ (-(e0 - ww * th))).fun_div (hasDerivAt_id' _) (by positivity)).exp.const_mul (nb * th)
  have hder2 : HasDerivAt (fun th ↦ nb * th * exp ((-(e0 - ww * th)) / Tt)) _ th :=
    ((hasDerivAt_id' _).const_mul nb).fun_mul ((((hasDerivAt_id' _).const_mul ww).const_sub e0).fun_neg.div_const Tt).exp
  rw [hder1.deriv, hder2.deriv]
  ring

/-- The quasi-steady signal, given by the quotient (E/T²)/(1/θ + w/T), equals E/(wT) times z/(1 + z). -/
theorem quasi_steady_signal_eq (th Tt e0 ww : ℝ) (hth : 0 < th) (hTt : 0 < Tt) (he0 : 0 < e0) (hww : 0 < ww) :
    (e0 - ww * th) / Tt ^ 2 / (1 / th + ww / Tt) = (e0 - ww * th) / (ww * Tt) * (ww * th / Tt) / (1 + ww * th / Tt) := by
  field_simp

/-- The temperature times the derivative of the reduced barrier along the ramp, T (∂x/∂T − s ∂x/∂θ), equals ws − x. -/
theorem reduced_barrier_derivative_along_ramp (th Tt e0 ww nb : ℝ) (hth : 0 < th) (hTt : 0 < Tt) (he0 : 0 < e0) (hww : 0 < ww)
    (hnb : 0 < nb) :
    Tt * (deriv (fun Tt ↦ (e0 - ww * th) / Tt) Tt - nb * th * exp ((-(e0 - ww * th)) / Tt) * deriv (fun th ↦ (e0 - ww * th) / Tt) th) = ww * nb * th * exp ((-(e0 - ww * th)) / Tt) - (e0 - ww * th) / Tt := by
  have hder1 : HasDerivAt (fun Tt ↦ (e0 - ww * th) / Tt) _ Tt :=
    (hasDerivAt_const _ (e0 - ww * th)).fun_div (hasDerivAt_id' _) (by positivity)
  have hder2 : HasDerivAt (fun th ↦ (e0 - ww * th) / Tt) _ th :=
    (((hasDerivAt_id' _).const_mul ww).const_sub e0).div_const Tt
  rw [hder1.deriv, hder2.deriv]
  field_simp
  ring

end DesorptionOfAnAdlayerWithMean
